import Mathlib

/-!
# Temperature lag, rim heat flux and rim stress of an edge-heated wafer

A disc-shaped wafer of radius Rs exchanges heat only through its rim, whose temperature rises at the constant rate bs. Conduction is axially symmetric and follows Fourier's law, with constant thermal diffusivity kp and heat capacity per unit volume Cs, so the conductivity is kp·Cs. Once transients have decayed, the temperature at time t and distance r from the axis, measured from its initial uniform value, is the steady-ramp profile bs·t − bs·(Rs² − r²)/(4·kp).

For a thin, unloaded elastic disc in plane stress, isotropic in its plane, this profile produces the tangential stress aE·dT·(1 − 3r²/Rs²)/4, with tension positive. Here dT is the rim temperature minus the centre temperature, and aE is the product of the linear expansion coefficient and Young's modulus. Both expressions are taken as given. All parameters and t are positive, which corresponds to heating.
-/

open Real

namespace TemperatureLagRimHeatFluxAnd

/-- In the steady-ramp profile, the temperature at the rim exceeds that at the centre by bs·Rs²/(4·kp). -/
theorem steady_ramp_rim_minus_centre_temperature (Rs kp bs t : ℝ) (hRs : 0 < Rs) (hkp : 0 < kp) (hbs : 0 < bs) (ht : 0 < t) :
    bs * t - bs * (Rs ^ 2 - Rs ^ 2) / (4 * kp) - (bs * t - bs * (Rs ^ 2 - 0 ^ 2) / (4 * kp)) = bs * Rs ^ 2 / (4 * kp) := by
  ring

/-- The heat flux into the rim, which is the conductivity kp·Cs times the radial derivative of the steady-ramp profile at r = Rs, equals Cs·bs·Rs/2. -/
theorem steady_ramp_heat_flux_into_rim (Rs kp bs t Cs : ℝ) (hRs : 0 < Rs) (hkp : 0 < kp) (hbs : 0 < bs) (ht : 0 < t)
    (hCs : 0 < Cs) :
    kp * Cs * deriv (fun r ↦ bs * t - bs * (Rs ^ 2 - r ^ 2) / (4 * kp)) Rs = Cs * bs * Rs / 2 := by
  have hder : HasDerivAt (fun r ↦ bs * t - bs * (Rs ^ 2 - r ^ 2) / (4 * kp)) _ Rs :=
    (((((hasDerivAt_id' _).fun_pow 2).const_sub (Rs ^ 2)).const_mul bs).div_const (4 * kp)).const_sub (bs * t)
  rw [hder.deriv]
  field_simp
  ring

/-- The tangential stress aE·dT·(1 − 3r²/Rs²)/4 takes the value −aE·dT/2 at the rim, r = Rs. -/
theorem tangential_stress_at_rim (Rs dT aE : ℝ) (hRs : 0 < Rs) (hdT : 0 < dT) (haE : 0 < aE) :
    aE * dT * (1 - 3 * Rs ^ 2 / Rs ^ 2) / 4 = (-aE) * dT / 2 := by
  field_simp
  ring

end TemperatureLagRimHeatFluxAnd
